import Mathlib

/-!
# Heat per ion at a surface behind a plasma sheath: dependence on work function and sheath drop

Cold, singly charged ions at the Bohm speed and Maxwellian electrons cross a steady, collisionless, unmagnetised planar sheath. The surface absorbs every arriving electron and neutralises every ion, with full energy accommodation; net current is exchanged at the Fermi level.

All symbols are positive energies: th is the electron temperature kT_e, U the potential-energy drop across the sheath, Us the floating drop (zero net current), ph the work function and Ez the ionisation energy.

Each ion deposits th/2 + U + Ez − ph. Each electron deposits 2·th + ph on average, and r = exp((Us − U)/th) electrons arrive per ion. The heat per ion is therefore

q = th/2 + U + Ez − ph + r·(2·th + ph).

The theorems take this expression as given and differentiate it in one variable, holding the others fixed.
-/

open Real

namespace HeatPerIonAtASurface

/-- At fixed sheath drop, the derivative of the heat per ion with respect to the work function ph is r − 1, where r = exp((Us − U)/th) is the number of electrons arriving per ion. -/
theorem heat_per_ion_deriv_work_function (th U ph Ez Us : ℝ) (hth : 0 < th) (hU : 0 < U) (hph : 0 < ph) (hEz : 0 < Ez)
    (hUs : 0 < Us) :
    deriv (fun ph ↦ th / 2 + U + Ez - ph + exp ((Us - U) / th) * (2 * th + ph)) ph = exp ((Us - U) / th) - 1 := by
  have hder : HasDerivAt (fun ph ↦ th / 2 + U + Ez - ph + exp ((Us - U) / th) * (2 * th + ph)) _ ph :=
    ((hasDerivAt_id' _).const_sub (th / 2 + U + Ez)).fun_add (((hasDerivAt_id' _).const_add (2 * th)).const_mul (exp ((Us - U) / th)))
  rw [hder.deriv]
  ring

/-- At fixed work function, the derivative of the heat per ion with respect to the sheath drop U is 1 − r·(2·th + ph)/th, where r = exp((Us − U)/th). -/
theorem heat_per_ion_deriv_sheath_drop (th U ph Ez Us : ℝ) (hth : 0 < th) (hU : 0 < U) (hph : 0 < ph) (hEz : 0 < Ez)
    (hUs : 0 < Us) :
    deriv (fun U ↦ th / 2 + U + Ez - ph + exp ((Us - U) / th) * (2 * th + ph)) U = 1 - exp ((Us - U) / th) * (2 * th + ph) / th := by
  have hder : HasDerivAt (fun U ↦ th / 2 + U + Ez - ph + exp ((Us - U) / th) * (2 * th + ph)) _ U :=
    ((((hasDerivAt_id' _).const_add (th / 2)).add_const Ez).sub_const ph).fun_add ((((hasDerivAt_id' _).const_sub Us).div_const th).exp.mul_const (2 * th + ph))
  rw [hder.deriv]
  ring

end HeatPerIonAtASurface
